import Mathlib

/-!
# Transmission through a two-site defect in series and in parallel

Electrons tunnel between two wide-band electrodes through a non-interacting defect: two sites of energy ε, joined by the hopping amplitude −b. The zero-temperature current is 2e/h times the transmission per spin, integrated over the energy E between the chemical potentials. The transmission formulas are taken as premises.

In series, each site couples to one electrode with level width γ. Here x = E−ε, k = γ/2, and Ts is the transmission, whose denominator has the factors Pp = (x+b)²+k² and Pm = (x−b)²+k².

In parallel, both sites couple equally to each electrode, and only the even orbital, of energy ε−b, conducts. Here x = E−(ε−b), gl and gr are this orbital's level widths due to the left and right electrodes, gt = gl+gr is its total width, and Tp is the transmission.
-/

open Real

namespace TransmissionThroughATwoSiteDefect

/-- The denominator Pp·Pm of the series transmission equals (x² + k² − b²)² + 4k²b². -/
theorem series_transmission_denominator_eq_sum_of_squares (x k b Pm Pp : ℝ) (hk : 0 < k) (hb : 0 < b) (ePm : Pm = (x - b) ^ 2 + k ^ 2)
    (ePp : Pp = (x + b) ^ 2 + k ^ 2) :
    Pp * Pm = (x ^ 2 + k ^ 2 - b ^ 2) ^ 2 + 4 * k ^ 2 * b ^ 2 := by
  subst ePp ePm
  ring

/-- The series transmission Ts = 4k²b²/(Pp·Pm) is the derivative with respect to x of [kb/(b² + k²)]·[(k/2) ln(Pp/Pm) + b arctan((x + b)/k) + b arctan((x − b)/k)]. -/
theorem series_transmission_antiderivative (x k b Pm Pp Ts : ℝ) (hk : 0 < k) (hb : 0 < b) (hne : Pp * Pm ≠ 0)
    (hne1 : (x - b) ^ 2 + k ^ 2 ≠ 0) (ePm : Pm = (x - b) ^ 2 + k ^ 2)
    (ePp : Pp = (x + b) ^ 2 + k ^ 2) (eTs : Ts = 4 * k ^ 2 * b ^ 2 / (Pp * Pm)) :
    deriv (fun x ↦ k * b / (b ^ 2 + k ^ 2) * (k / 2 * log (((x + b) ^ 2 + k ^ 2) / ((x - b) ^ 2 + k ^ 2)) + b * arctan ((x + b) / k) + b * arctan ((x - b) / k))) x = Ts := by
  subst eTs ePp ePm
  have hder : HasDerivAt (fun x ↦ k * b / (b ^ 2 + k ^ 2) * (k / 2 * log (((x + b) ^ 2 + k ^ 2) / ((x - b) ^ 2 + k ^ 2)) + b * arctan ((x + b) / k) + b * arctan ((x - b) / k))) _ x :=
    (((((((((hasDerivAt_id' _).add_const b).fun_pow 2).add_const (k ^ 2)).fun_div ((((hasDerivAt_id' _).sub_const b).fun_pow 2).add_const (k ^ 2)) hne1).log (by positivity)).const_mul (k / 2)).fun_add ((((hasDerivAt_id' _).add_const b).div_const k).arctan.const_mul b)).fun_add ((((hasDerivAt_id' _).sub_const b).div_const k).arctan.const_mul b)).const_mul (k * b / (b ^ 2 + k ^ 2))
  rw [hder.deriv]
  field_simp
  ring

/-- The Lorentzian transmission Tp = gl·gr/(x² + gt²/4) of the parallel arrangement is the derivative with respect to x of (2·gl·gr/gt)·arctan(2x/gt). -/
theorem parallel_transmission_antiderivative (x gl gr gt Tp : ℝ) (hgl : 0 < gl) (hgr : 0 < gr) (hne : x ^ 2 + gt ^ 2 / 4 ≠ 0)
    (egt : gt = gl + gr) (eTp : Tp = gl * gr / (x ^ 2 + gt ^ 2 / 4)) :
    deriv (fun x ↦ 2 * gl * gr / (gl + gr) * arctan (2 * x / (gl + gr))) x = Tp := by
  subst eTp egt
  have hder : HasDerivAt (fun x ↦ 2 * gl * gr / (gl + gr) * arctan (2 * x / (gl + gr))) _ x :=
    (((hasDerivAt_id' _).const_mul 2).div_const (gl + gr)).arctan.const_mul (2 * gl * gr / (gl + gr))
  rw [hder.deriv]
  field_simp
  ring

end TransmissionThroughATwoSiteDefect
